import Mathlib

/-!
# Surface stress and normal strain in an elastic half-space under sinusoidal pressure

A homogeneous, isotropic, linearly elastic half-space with Young's modulus Y and Poisson's ratio v carries the surface pressure p0·cos(qx) and no surface shear. Here x is the position along the surface, z the depth into the body, p0 the pressure amplitude and q the wavenumber. The deformation is plane strain. Pressure is positive in compression, and stresses are positive in tension.

The normal stresses along the surface (sxx) and in the depth direction (szz) come from an Airy stress function and are taken as given:

sxx = −p0·(1 − qz)·exp(−qz)·cos(qx),
szz = −p0·(1 + qz)·exp(−qz)·cos(qx).

The symbol ezz denotes the normal strain in the depth direction. The theorems assume that x, z, q, p0, Y and v are positive wherever they occur as variables.
-/

open Real

namespace SurfaceStressAndNormalStrainIn

/-- At depth z = 0, the expression for the normal stress szz equals −p0·cos(qx), the negative of the applied pressure. -/
theorem normal_stress_at_surface_eq_neg_pressure (x q p0 : ℝ) (hx : 0 < x) (hq : 0 < q) (hp0 : 0 < p0) :
    (-p0) * (1 + q * 0) * exp ((-q) * 0) * cos (q * x) = (-p0) * cos (q * x) := by
  norm_num

/-- For the given stresses, the plane-strain Hooke's law expression ((1 + v)/Y)·((1 − v)·szz − v·sxx) equals the normal strain ezz = −((1 + v)/Y)·p0·(1 − 2v + qz)·exp(−qz)·cos(qx). -/
theorem normal_strain_from_plane_strain_hooke_law (x z q p0 Y v ezz sxx szz : ℝ) (hx : 0 < x) (hz : 0 < z) (hq : 0 < q) (hp0 : 0 < p0)
    (hY : 0 < Y) (hv : 0 < v)
    (eezz : ezz = (-(1 + v)) / Y * p0 * (1 - 2 * v + q * z) * exp ((-q) * z) * cos (q * x))
    (esxx : sxx = (-p0) * (1 - q * z) * exp ((-q) * z) * cos (q * x))
    (eszz : szz = (-p0) * (1 + q * z) * exp ((-q) * z) * cos (q * x)) :
    (1 + v) / Y * ((1 - v) * szz - v * sxx) = ezz := by
  subst eszz esxx eezz
  ring

end SurfaceStressAndNormalStrainIn
